import Mathlib

/-!
# Two-state charge equilibrium of an ion beam in a gas

Fast ions cross a uniform gas of n molecules per unit volume and switch between two charge states: electron loss (cross section sl per molecule) takes the lower state to the upper, electron capture (sc) the reverse. Collisions are independent, cross sections are constant, and no ions leave the beam. At depth x, the upper-state fraction is g = gs + (g0−gs)·exp(−n(sc+sl)x) and the lower-state fraction is 1−g. Here g0 is the entrance value and gs = sl/(sc+sl) the equilibrium value. The approach length is ls = 1/(n(sc+sl)). The upper-state fractions of beams entering purely in the lower and upper state are gA and gB, respectively. The mean free paths are 1/(n·sl) in the lower state and 1/(n·sc) in the upper. The electronic stopping cross sections per molecule are s1 (lower state) and s2 (upper state).
-/

open Real

namespace TwoStateChargeEquilibriumOfAn

/-- For positive depth and positive entrance fraction, the upper-state fraction g satisfies its balance equation: its derivative with respect to x is the inflow n·sl·(1−g) from electron loss minus the outflow n·sc·g from capture. -/
theorem upper_fraction_satisfies_balance_equation (x n sl sc g0 gs g : ℝ) (hx : 0 < x) (hn : 0 < n) (hsl : 0 < sl) (hsc : 0 < sc)
    (hg0 : 0 < g0) (egs : gs = sl / (sc + sl))
    (eg : g = gs + (g0 - gs) * exp ((-n) * (sc + sl) * x)) :
    deriv (fun x ↦ sl / (sc + sl) + (g0 - sl / (sc + sl)) * exp ((-n) * (sc + sl) * x)) x = n * sl * (1 - g) - n * sc * g := by
  subst eg egs
  have hder : HasDerivAt (fun x ↦ sl / (sc + sl) + (g0 - sl / (sc + sl)) * exp ((-n) * (sc + sl) * x)) _ x :=
    (((hasDerivAt_id' _).const_mul ((-n) * (sc + sl))).exp.const_mul (g0 - sl / (sc + sl))).const_add (sl / (sc + sl))
  rw [hder.deriv]
  field_simp
  ring

/-- For positive depth and positive entrance fraction, the lower-state fraction 1−g satisfies its balance equation: its derivative with respect to x is the inflow n·sc·g from capture minus the outflow n·sl·(1−g) from electron loss. -/
theorem lower_fraction_satisfies_balance_equation (x n sl sc g0 gs g : ℝ) (hx : 0 < x) (hn : 0 < n) (hsl : 0 < sl) (hsc : 0 < sc)
    (hg0 : 0 < g0) (egs : gs = sl / (sc + sl))
    (eg : g = gs + (g0 - gs) * exp ((-n) * (sc + sl) * x)) :
    deriv (fun x ↦ 1 - (sl / (sc + sl) + (g0 - sl / (sc + sl)) * exp ((-n) * (sc + sl) * x))) x = (-n) * sl * (1 - g) + n * sc * g := by
  subst eg egs
  have hder : HasDerivAt (fun x ↦ 1 - (sl / (sc + sl) + (g0 - sl / (sc + sl)) * exp ((-n) * (sc + sl) * x))) _ x :=
    ((((hasDerivAt_id' _).const_mul ((-n) * (sc + sl))).exp.const_mul (g0 - sl / (sc + sl))).const_add (sl / (sc + sl))).const_sub 1
  rw [hder.deriv]
  field_simp
  ring

/-- At x = 0, the expression for the upper-state fraction equals the entrance value g0. -/
theorem upper_fraction_takes_entrance_value (n sl sc g0 : ℝ) (hn : 0 < n) (hsl : 0 < sl) (hsc : 0 < sc) (hg0 : 0 < g0) :
    sl / (sc + sl) + (g0 - sl / (sc + sl)) * exp ((-n) * (sc + sl) * 0) = g0 := by
  norm_num

/-- For a beam entering purely in the lower state (entrance value 0), the expression for the upper-state fraction reduces to gA = gs·(1 − exp(−x/ls)). -/
theorem upper_fraction_for_lower_state_entrance (x n sl sc gs ls gA : ℝ) (hx : 0 < x) (hn : 0 < n) (hsl : 0 < sl) (hsc : 0 < sc)
    (egs : gs = sl / (sc + sl)) (els : ls = 1 / (n * (sc + sl)))
    (egA : gA = gs * (1 - exp ((-x) / ls))) :
    sl / (sc + sl) + (0 - sl / (sc + sl)) * exp ((-n) * (sc + sl) * x) = gA := by
  subst egA els egs
  field_simp
  ring

/-- For a beam entering purely in the upper state (entrance value 1), the expression for the upper-state fraction reduces to gB = gs + (1−gs)·exp(−x/ls). -/
theorem upper_fraction_for_upper_state_entrance (x n sl sc gs ls gB : ℝ) (hx : 0 < x) (hn : 0 < n) (hsl : 0 < sl) (hsc : 0 < sc)
    (egs : gs = sl / (sc + sl)) (els : ls = 1 / (n * (sc + sl)))
    (egB : gB = gs + (1 - gs) * exp ((-x) / ls)) :
    sl / (sc + sl) + (1 - sl / (sc + sl)) * exp ((-n) * (sc + sl) * x) = gB := by
  subst egB els egs
  field_simp

/-- At depth x, the upper-state fraction of the beam that entered in the upper state exceeds that of the beam that entered in the lower state by exp(−x/ls). -/
theorem pure_beam_difference_decays_exponentially (x n sl sc gs ls gA gB : ℝ) (hx : 0 < x) (hn : 0 < n) (hsl : 0 < sl) (hsc : 0 < sc)
    (egs : gs = sl / (sc + sl)) (els : ls = 1 / (n * (sc + sl)))
    (egA : gA = gs * (1 - exp ((-x) / ls))) (egB : gB = gs + (1 - gs) * exp ((-x) / ls)) :
    gB - gA = exp ((-x) / ls) := by
  subst egB egA els egs
  ring

/-- The equilibrium upper-state fraction equals the mean free path in the upper state divided by the sum of the two mean free paths. -/
theorem equilibrium_fraction_from_mean_free_paths (n sl sc gs : ℝ) (hn : 0 < n) (hsl : 0 < sl) (hsc : 0 < sc) (egs : gs = sl / (sc + sl)) :
    1 / (n * sc) / (1 / (n * sl) + 1 / (n * sc)) = gs := by
  subst egs
  field_simp

/-- The upper-state fraction at depth x is a weighted mean of the entrance value, with weight exp(−x/ls), and the equilibrium value, with weight 1 − exp(−x/ls). -/
theorem upper_fraction_is_weighted_mean_of_entrance_and_equilibrium (x n sl sc g0 gs g ls : ℝ) (hx : 0 < x) (hn : 0 < n) (hsl : 0 < sl) (hsc : 0 < sc)
    (hg0 : 0 < g0) (egs : gs = sl / (sc + sl))
    (eg : g = gs + (g0 - gs) * exp ((-n) * (sc + sl) * x)) (els : ls = 1 / (n * (sc + sl))) :
    g = exp ((-x) / ls) * g0 + (1 - exp ((-x) / ls)) * gs := by
  subst els eg egs
  field_simp
  ring

/-- In equilibrium, the mean number of charge changes per ion and unit length, loss and capture together, equals 2·n·sc·sl/(sc+sl). -/
theorem equilibrium_charge_change_rate_from_cross_sections (n sl sc gs : ℝ) (hn : 0 < n) (hsl : 0 < sl) (hsc : 0 < sc) (egs : gs = sl / (sc + sl)) :
    n * sl * (1 - gs) + n * sc * gs = 2 * n * sc * sl / (sc + sl) := by
  subst egs
  field_simp
  ring

/-- In equilibrium, the mean number of charge changes per ion and unit length equals 2 divided by the sum of the two mean free paths. -/
theorem equilibrium_charge_change_rate_from_mean_free_paths (n sl sc gs : ℝ) (hn : 0 < n) (hsl : 0 < sl) (hsc : 0 < sc) (egs : gs = sl / (sc + sl)) :
    n * sl * (1 - gs) + n * sc * gs = 2 / (1 / (n * sl) + 1 / (n * sc)) := by
  subst egs
  field_simp
  ring

/-- The stopping cross section averaged over the equilibrium fractions of the two charge states equals (sc·s1 + sl·s2)/(sc+sl). -/
theorem equilibrium_stopping_cross_section (sl sc s1 s2 gs : ℝ) (hsl : 0 < sl) (hsc : 0 < sc) (hs1 : 0 < s1) (hs2 : 0 < s2)
    (egs : gs = sl / (sc + sl)) :
    s1 * (1 - gs) + s2 * gs = (sc * s1 + sl * s2) / (sc + sl) := by
  subst egs
  field_simp
  ring

end TwoStateChargeEquilibriumOfAn
